import Mathlib

/-!
# Harmonic rate law for ion-assisted etching of silicon nitride

Silicon nitride is etched in an NF₃/Ar plasma under steady fluxes. A surface site becomes ready by capturing s F atoms. Ions remove only ready sites, exposing unfluorinated ones.

With N Si atoms per volume, a is the neutral-limited rate (capture probability × F flux)/(sN), and b is the ion-limited rate (yield at full coverage × ion flux)/N. The length el is (sites per area)/N. The ready fraction θ obeys el·dθ/dt = a(1 − θ) − bθ; thT is its value at time t, starting from θ = 0. The steady coverage is a/(a + b) and the steady etch rate is ab/(a + b).

If ready sites also leave spontaneously, w is el times their probability per time of doing so, and b + w replaces b. The quantities a, b, w, el and t are positive.
-/

open Real

namespace HarmonicRateLawForIonAssisted

/-- The coverage θ(t) = a/(a + b)·(1 − exp(−(a + b)t/el)) satisfies the site balance el·dθ/dt = a(1 − θ) − bθ at every positive time. -/
theorem exponential_coverage_solves_rate_equation (a b t el thT : ℝ) (ha : 0 < a) (hb : 0 < b) (ht : 0 < t) (hel : 0 < el)
    (ethT : thT = a / (a + b) * (1 - exp ((-(a + b)) * t / el))) :
    el * deriv (fun t ↦ a / (a + b) * (1 - exp ((-(a + b)) * t / el))) t = a * (1 - thT) - b * thT := by
  subst ethT
  have hder : HasDerivAt (fun t ↦ a / (a + b) * (1 - exp ((-(a + b)) * t / el))) _ t :=
    ((((hasDerivAt_id' _).const_mul (-(a + b))).div_const el).exp.const_sub 1).const_mul (a / (a + b))
  rw [hder.deriv]
  field_simp
  ring

/-- The sum of the harmonic rate ab/(a + b) and the ion-free rate aw/(a + w) exceeds the rate a(b + w)/(a + b + w), at which ions and spontaneous etching draw on the same ready sites, by abw(2a + b + w)/((a + b)(a + w)(a + b + w)). -/
theorem excess_of_added_rates_over_shared_site_rate (a b w : ℝ) (ha : 0 < a) (hb : 0 < b) (hw : 0 < w) :
    a * b / (a + b) + a * w / (a + w) - a * (b + w) / (a + b + w) = a * b * w * (2 * a + b + w) / ((a + b) * (a + w) * (a + b + w)) := by
  field_simp
  ring

/-- At fixed b, the logarithmic sensitivity a·∂ln R/∂a of the steady etch rate R = ab/(a + b) to the neutral-limited rate equals b/(a + b), the steady fraction of sites that are not ready. -/
theorem sensitivity_to_neutral_limited_rate_eq_unready_fraction (a b : ℝ) (ha : 0 < a) (hb : 0 < b) :
    a * deriv (fun a ↦ log (a * b / (a + b))) a = b / (a + b) := by
  have hder : HasDerivAt (fun a ↦ log (a * b / (a + b))) _ a :=
    (((hasDerivAt_id' _).mul_const b).fun_div ((hasDerivAt_id' _).add_const b) (by positivity)).log (by positivity)
  rw [hder.deriv]
  field_simp
  ring

/-- At fixed a, the logarithmic sensitivity b·∂ln R/∂b of the steady etch rate R = ab/(a + b) to the ion-limited rate equals a/(a + b), the steady fraction of ready sites. -/
theorem sensitivity_to_ion_limited_rate_eq_ready_fraction (a b : ℝ) (ha : 0 < a) (hb : 0 < b) :
    b * deriv (fun b ↦ log (a * b / (a + b))) b = a / (a + b) := by
  have hder : HasDerivAt (fun b ↦ log (a * b / (a + b))) _ b :=
    (((hasDerivAt_id' _).const_mul a).fun_div ((hasDerivAt_id' _).const_add a) (by positivity)).log (by positivity)
  rw [hder.deriv]
  field_simp
  ring

end HarmonicRateLawForIonAssisted
